import Mathlib

/-!
# Chloride exchange between a surface and a gas of water and HCl

Water turns surface chloride into hydroxyl, and HCl turns it back: M–Cl + H₂O ⇌ M–OH + HCl. Each of a fixed number of equivalent sites carries one Cl or one OH, the ligands mix ideally, and the gases are ideal. For the time dependence, both directions follow mass action at constant temperature and partial pressures. Then a is the forward rate constant times the water pressure, b the reverse rate constant times the HCl pressure, s the initial chloride fraction of the sites, and xs that at time t.

At equilibrium the chloride fraction is 1/(1 + k·r), with k the equilibrium constant and r the ratio of water pressure to HCl pressure. For its temperature dependence, u is k_B·T, H1 the standard reaction enthalpy per exchange, S1 the standard reaction entropy per exchange divided by k_B (both constant and positive), and xu the equilibrium chloride fraction.
-/

open Real

namespace ChlorideExchangeBetweenASurfaceAnd

/-- The chloride fraction that relaxes exponentially from s towards b/(a + b) satisfies the rate equation dx/dt = −a·x + b·(1 − x) at time t. -/
theorem exponential_chloride_fraction_satisfies_rate_equation (a b s t xs : ℝ) (ha : 0 < a) (hb : 0 < b) (hs : 0 < s) (ht : 0 < t)
    (exs : xs = b / (a + b) + (s - b / (a + b)) * exp ((-(a + b)) * t)) :
    deriv (fun t ↦ b / (a + b) + (s - b / (a + b)) * exp ((-(a + b)) * t)) t = (-a) * xs + b * (1 - xs) := by
  subst exs
  have hder : HasDerivAt (fun t ↦ b / (a + b) + (s - b / (a + b)) * exp ((-(a + b)) * t)) _ t :=
    (((hasDerivAt_id' _).const_mul (-(a + b))).exp.const_mul (s - b / (a + b))).const_add (b / (a + b))
  rw [hder.deriv]
  field_simp
  ring

/-- At time zero, the exponential expression for the chloride fraction equals the initial fraction s. -/
theorem exponential_chloride_fraction_starts_at_initial_value (a b s : ℝ) (ha : 0 < a) (hb : 0 < b) (hs : 0 < s) :
    b / (a + b) + (s - b / (a + b)) * exp ((-(a + b)) * 0) = s := by
  norm_num

/-- At fixed k, the derivative of the logarithm of the equilibrium chloride fraction with respect to ln r equals minus the equilibrium hydroxyl fraction. -/
theorem log_log_slope_of_equilibrium_chloride_in_pressure_ratio (k r : ℝ) (hk : 0 < k) (hr : 0 < r) :
    r * deriv (fun r ↦ 1 / (1 + k * r)) r * (1 + k * r) = -(1 - 1 / (1 + k * r)) := by
  have hder : HasDerivAt (fun r ↦ 1 / (1 + k * r)) _ r :=
    (hasDerivAt_const _ 1).fun_div (((hasDerivAt_id' _).const_mul k).const_add 1) (by positivity)
  rw [hder.deriv]
  field_simp
  ring

/-- At a fixed ratio of water pressure to HCl pressure, the derivative of the equilibrium chloride fraction with respect to u = k_B·T is −xu·(1 − xu)·H1/u². -/
theorem deriv_equilibrium_chloride_in_thermal_energy (r u H1 S1 xu : ℝ) (hr : 0 < r) (hu : 0 < u) (hH1 : 0 < H1) (hS1 : 0 < S1)
    (exu : xu = 1 / (1 + r * exp ((-(H1 - u * S1)) / u))) :
    deriv (fun u ↦ 1 / (1 + r * exp ((-(H1 - u * S1)) / u))) u = (-xu) * (1 - xu) * H1 / u ^ 2 := by
  subst exu
  have hder : HasDerivAt (fun u ↦ 1 / (1 + r * exp ((-(H1 - u * S1)) / u))) _ u :=
    (hasDerivAt_const _ 1).fun_div ((((((hasDerivAt_id' _).mul_const S1).const_sub H1).fun_neg.fun_div (hasDerivAt_id' _) (by positivity)).exp.const_mul r).const_add 1) (by positivity)
  rw [hder.deriv]
  field_simp
  ring

end ChlorideExchangeBetweenASurfaceAnd
